import Mathlib

/-!
# Interference fringes of a thinning film: reflectance slope and film index from two beams

A transparent planar film on a substrate thins at a constant rate and is viewed through a transparent ambient of index n₀. The light is coherent and polarised perpendicular to the plane of incidence; all media are nonmagnetic.

In the first theorem, a is the ambient–film amplitude reflection coefficient, p the modulus of the film–substrate coefficient, and x = cos φ, where φ is the round-trip phase plus the phase of the film–substrate coefficient. The reflectance is taken as (a² + p² + 2apx)/(1 + a²p² + 2apx).

In the second, w is the removal rate, L the vacuum wavelength and nn the film index. For two beams at angles θ₁, θ₂ from the normal in the ambient, a1 = n₀ sin θ₁ and a2 = n₀ sin θ₂. P1 and P2 are their times between successive reflectance minima, whose formulas are premises.
-/

open Real

namespace InterferenceFringesOfAThinningFilm

/-- For positive a and p and a nonzero denominator, the derivative of the reflectance with respect to x = cos φ is 2ap(1 − a²)(1 − p²)/(1 + a²p² + 2apx)². -/
theorem reflectance_derivative_wrt_cos_phase (a p x : ℝ) (ha : 0 < a) (hp : 0 < p) (hne : 1 + a ^ 2 * p ^ 2 + 2 * a * p * x ≠ 0)
    (hne1 : (1 + a ^ 2 * p ^ 2 + 2 * a * p * x) ^ 2 ≠ 0) :
    deriv (fun x ↦ (a ^ 2 + p ^ 2 + 2 * a * p * x) / (1 + a ^ 2 * p ^ 2 + 2 * a * p * x)) x = 2 * a * p * (1 - a ^ 2) * (1 - p ^ 2) / (1 + a ^ 2 * p ^ 2 + 2 * a * p * x) ^ 2 := by
  have hder : HasDerivAt (fun x ↦ (a ^ 2 + p ^ 2 + 2 * a * p * x) / (1 + a ^ 2 * p ^ 2 + 2 * a * p * x)) _ x :=
    (((hasDerivAt_id' _).const_mul (2 * a * p)).const_add (a ^ 2 + p ^ 2)).fun_div (((hasDerivAt_id' _).const_mul (2 * a * p)).const_add (1 + a ^ 2 * p ^ 2)) hne
  rw [hder.deriv]
  ring

/-- If the fringe periods are P1 = L/(2w√(nn² − a1²)) and P2 = L/(2w√(nn² − a2²)), with w, L, nn, a1, a2 positive, both square roots nonzero and P1² ≠ P2², then the squared film index is nn² = (a2²·P2² − a1²·P1²)/(P2² − P1²). -/
theorem film_index_squared_from_two_fringe_periods (w L nn a1 a2 P1 P2 : ℝ) (hw : 0 < w) (hL : 0 < L) (hnn : 0 < nn) (ha1 : 0 < a1)
    (ha2 : 0 < a2) (hne : 2 * w * √(nn ^ 2 - a1 ^ 2) ≠ 0)
    (hne1 : 2 * w * √(nn ^ 2 - a2 ^ 2) ≠ 0) (hne2 : P2 ^ 2 - P1 ^ 2 ≠ 0)
    (eP1 : P1 = L / (2 * w * √(nn ^ 2 - a1 ^ 2)))
    (eP2 : P2 = L / (2 * w * √(nn ^ 2 - a2 ^ 2))) :
    (a2 ^ 2 * P2 ^ 2 - a1 ^ 2 * P1 ^ 2) / (P2 ^ 2 - P1 ^ 2) = nn ^ 2 := by
  subst eP2 eP1
  grind

end InterferenceFringesOfAThinningFilm
